import Mathlib

/-!
# Singly occupied dimers on hydrogen-covered Si(100)

Hydrogen atoms on a Si(100) surface are in equilibrium at temperature T. Each surface dimer has two equivalent sites, each holding at most one atom, and dimers do not interact. The coverage t is the number of atoms per site. A dimer with 0, 1 or 2 atoms in a specified arrangement has free energy F₀, F₁ or F₂. The pairing energy is ε = 2F₁ − F₀ − F₂, and x = exp(−ε/kT). For a large number of dimers, the fraction of them that is singly occupied is

d₁ = [−x + √(x² + 4x(1 − x)t(1 − t))]/(1 − x),

or, in a form that also covers x = 1,

d₁ = 4xt(1 − t)/[x + √(x² + 4x(1 − x)t(1 − t))].

The theorems evaluate these expressions in two special cases.
-/

open Real

namespace SinglyOccupiedDimersOnHydrogenCovered

/-- At zero pairing energy (x = 1), the second expression for the singly occupied fraction equals 2t(1 − t), the value for independent random filling of the sites. -/
theorem singly_occupied_fraction_at_zero_pairing_energy (t : ℝ) (ht : 0 < t) (hne : 1 + √(1 ^ 2 + 4 * 1 * (1 - 1) * t * (1 - t)) ≠ 0) :
    4 * 1 * t * (1 - t) / (1 + √(1 ^ 2 + 4 * 1 * (1 - 1) * t * (1 - t))) = 2 * t * (1 - t) := by
  simp
  ring

/-- At half coverage (t = 1/2) and nonzero pairing energy, the first expression for the singly occupied fraction equals √x/(1 + √x). -/
theorem singly_occupied_fraction_at_half_coverage (x : ℝ) (hx : 0 < x) (hne : 1 - x ≠ 0) :
    ((-x) + √(x ^ 2 + 4 * x * (1 - x) * (1 / 2) * (1 - 1 / 2))) / (1 - x) = √x / (1 + √x) := by
  grind

end SinglyOccupiedDimersOnHydrogenCovered
